import Mathlib

/-!
# The three-electron bond between two equivalent orbitals

Two equivalent fragments, centred a distance rr apart, each contribute one real normalised orbital, with overlap ov (0<ov<1), distance-independent Coulomb integral aa and resonance integral bb. The one-electron Hamiltonian is independent of occupation; sh is a constant added to it. The total energy is a constant plus the electrons' orbital energies.

The combination gam = bb−aa·ov is assumed negative, so epsp = (aa+bb)/(1+ov) is the bonding level and epsm = (aa−bb)/(1−ov) the antibonding level. These fill from the bottom, with at most two electrons each. dE1, dE2, dE3, dE4 are the pair's energy minus that of the separated fragments, for one to four electrons.

kk is the constant in the Wolfsberg–Helmholz form bb = kk·aa·ov, assumed only where stated. qpop = ov(1−3·ov)/(1−ov²) is the three-electron Mulliken overlap population; ratio is 1/2−ov/(1−ov). The spheroidal coordinates are xx = (r₁+r₂)/rr and yy = (r₁−r₂)/rr, with r₁, r₂ the distances from the centres.
-/

open Real

namespace TheThreeElectronBondBetweenTwo

/-- Shifting the zero of energy, which turns aa into aa + sh and bb into bb + sh·ov, leaves gam = bb − aa·ov unchanged. -/
theorem gamma_independent_of_energy_zero (ov aa bb sh gam : ℝ) (hov : 0 < ov) (egam : gam = bb - aa * ov) :
    bb + sh * ov - (aa + sh) * ov = gam := by
  subst egam
  ring

/-- The bonding level minus the Coulomb integral equals gam/(1 + ov). -/
theorem bonding_level_shift (ov aa bb epsp gam : ℝ) (hov : 0 < ov) (eepsp : epsp = (aa + bb) / (1 + ov))
    (egam : gam = bb - aa * ov) :
    epsp - aa = gam / (1 + ov) := by
  subst egam eepsp
  field_simp
  ring

/-- The antibonding level minus the Coulomb integral equals −gam/(1 − ov). -/
theorem antibonding_level_shift (ov aa bb epsm gam : ℝ) (hov : 0 < ov) (hne : 1 - ov ≠ 0)
    (eepsm : epsm = (aa - bb) / (1 - ov)) (egam : gam = bb - aa * ov) :
    epsm - aa = (-gam) / (1 - ov) := by
  subst egam eepsm
  field_simp
  ring

/-- Two electrons in the bonding orbital give the interaction energy 2·gam/(1 + ov). -/
theorem two_electron_interaction_energy (ov aa bb epsp dE2 gam : ℝ) (hov : 0 < ov) (eepsp : epsp = (aa + bb) / (1 + ov))
    (edE2 : dE2 = 2 * epsp - 2 * aa) (egam : gam = bb - aa * ov) :
    dE2 = 2 * gam / (1 + ov) := by
  subst egam edE2 eepsp
  field_simp
  ring

/-- Two bonding and two antibonding electrons give the interaction energy −4·gam·ov/(1 − ov²). -/
theorem four_electron_interaction_energy (ov aa bb epsm epsp dE4 gam : ℝ) (hov : 0 < ov) (hne : 1 - ov ≠ 0)
    (hne1 : 1 - ov ^ 2 ≠ 0) (eepsm : epsm = (aa - bb) / (1 - ov))
    (eepsp : epsp = (aa + bb) / (1 + ov)) (edE4 : dE4 = 2 * epsp + 2 * epsm - 4 * aa)
    (egam : gam = bb - aa * ov) :
    dE4 = (-4) * gam * ov / (1 - ov ^ 2) := by
  subst egam edE4 eepsp eepsm
  field_simp
  ring

/-- Two bonding electrons and one antibonding electron give the interaction energy gam·(1 − 3·ov)/(1 − ov²). -/
theorem three_electron_interaction_energy (ov aa bb epsm epsp dE3 gam : ℝ) (hov : 0 < ov) (hne : 1 - ov ≠ 0)
    (hne1 : 1 - ov ^ 2 ≠ 0) (eepsm : epsm = (aa - bb) / (1 - ov))
    (eepsp : epsp = (aa + bb) / (1 + ov)) (edE3 : dE3 = 2 * epsp + epsm - 3 * aa)
    (egam : gam = bb - aa * ov) :
    dE3 = gam * (1 - 3 * ov) / (1 - ov ^ 2) := by
  subst egam edE3 eepsp eepsm
  field_simp
  ring

/-- With the resonance integral in the Wolfsberg–Helmholz form kk·aa·ov, the three-electron interaction energy equals (kk − 1)·aa times the overlap population. -/
theorem wolfsberg_helmholz_energy_proportional_to_overlap_population (ov aa kk qpop : ℝ) (hov : 0 < ov) (hkk : 0 < kk) (hne : 1 - ov ^ 2 ≠ 0)
    (hne1 : 1 - ov ≠ 0) (eqpop : qpop = ov * (1 - 3 * ov) / (1 - ov ^ 2)) :
    2 * ((aa + kk * aa * ov) / (1 + ov)) + (aa - kk * aa * ov) / (1 - ov) - 3 * aa = (kk - 1) * aa * qpop := by
  subst eqpop
  field_simp
  ring

/-- The three-electron interaction energy is the one-electron interaction energy plus half the four-electron one. -/
theorem three_electron_energy_eq_one_electron_plus_half_four_electron (ov aa bb epsp dE1 epsm dE3 dE4 : ℝ) (hov : 0 < ov) (hne : 1 - ov ≠ 0)
    (eepsp : epsp = (aa + bb) / (1 + ov)) (edE1 : dE1 = epsp - aa)
    (eepsm : epsm = (aa - bb) / (1 - ov)) (edE3 : dE3 = 2 * epsp + epsm - 3 * aa)
    (edE4 : dE4 = 2 * epsp + 2 * epsm - 4 * aa) :
    dE3 = dE1 + dE4 / 2 := by
  subst edE4 edE3 eepsm edE1 eepsp
  ring

/-- The negative of the overlap population is the sum of the attractive term −ov/(1 + ov) and the repulsive term 2·ov²/(1 − ov²). -/
theorem neg_overlap_population_eq_attraction_plus_repulsion (ov qpop : ℝ) (hov : 0 < ov) (hne : 1 - ov ^ 2 ≠ 0)
    (eqpop : qpop = ov * (1 - 3 * ov) / (1 - ov ^ 2)) :
    -qpop = (-ov) / (1 + ov) + 2 * ov ^ 2 / (1 - ov ^ 2) := by
  subst eqpop
  field_simp
  ring

/-- At the same Coulomb integral, resonance integral and overlap, the three-electron interaction energy divided by the nonzero two-electron one equals 1/2 − ov/(1 − ov). -/
theorem three_to_two_electron_energy_ratio (ov aa bb epsp dE2 epsm dE3 ratio : ℝ) (hov : 0 < ov) (hne : 1 - ov ≠ 0) (hne1 : dE2 ≠ 0)
    (eepsp : epsp = (aa + bb) / (1 + ov)) (edE2 : dE2 = 2 * epsp - 2 * aa)
    (eepsm : epsm = (aa - bb) / (1 - ov)) (edE3 : dE3 = 2 * epsp + epsm - 3 * aa)
    (eratio : ratio = 1 / 2 - ov / (1 - ov)) :
    dE3 / dE2 = ratio := by
  subst eratio edE3 eepsm edE2 eepsp
  grind

/-- The expression 1/2 − ov/(1 − ov) for the ratio of the three-electron to the two-electron energy equals (1 − 3·ov)/(2(1 − ov)). -/
theorem energy_ratio_as_single_fraction (ov ratio : ℝ) (hov : 0 < ov) (hne : 1 - ov ≠ 0) (hne1 : 2 * (1 - ov) ≠ 0)
    (eratio : ratio = 1 / 2 - ov / (1 - ov)) :
    ratio = (1 - 3 * ov) / (2 * (1 - ov)) := by
  subst eratio
  field_simp
  ring

/-- With r₁ = rr·(xx + yy)/2 and r₂ = rr·(xx − yy)/2, the axial coordinate (r₁² − r₂² + rr²)/(2·rr), measured from the first centre towards the second, equals rr·(1 + xx·yy)/2. -/
theorem axial_coordinate_in_spheroidal_coordinates (yy xx rr : ℝ) (hxx : 0 < xx) (hrr : 0 < rr) :
    ((rr * (xx + yy) / 2) ^ 2 - (rr * (xx - yy) / 2) ^ 2 + rr ^ 2) / (2 * rr) = rr * (1 + xx * yy) / 2 := by
  field_simp
  ring

end TheThreeElectronBondBetweenTwo
